import Mathlib

/-!
# Heat capacity of a vibrational mode in the Debye model

In the Debye model of a crystal, the atoms vibrate harmonically and the motion splits into independent modes. A mode of fixed angular frequency ω holds on average 1/(exp(ħω/(k_B T)) − 1) phonons at temperature T. In the theorems, t is the temperature T and a is ħω/k_B, the phonon energy expressed as a temperature. The thermal energy of the mode, without its zero-point part and divided by k_B, is then a/(exp(a/t) − 1).

The heat capacity of the mode can also be written as a sum over n = 1, 2, 3, …: in units of k_B it is 1 plus the terms −2y(1 − y)/(1 + y)², where y = (ħω/(2πn k_B T))². Two identities concern the fraction (1 − y)/(1 + y)² and its comparison with 1 and with 1 − 3y.
-/

open Real

namespace HeatCapacityOfAVibrationalMode

/-- The derivative of a mode's thermal energy with respect to temperature, in units of k_B, is (a/t)² exp(a/t)/(exp(a/t) − 1)². This is the heat capacity of the mode. -/
theorem deriv_mode_thermal_energy (a t : ℝ) (ha : 0 < a) (ht : 0 < t) (hne : exp (a / t) - 1 ≠ 0)
    (hne1 : (exp (a / t) - 1) ^ 2 ≠ 0) :
    deriv (fun t ↦ a / (exp (a / t) - 1)) t = (a / t) ^ 2 * exp (a / t) / (exp (a / t) - 1) ^ 2 := by
  have hder : HasDerivAt (fun t ↦ a / (exp (a / t) - 1)) _ t :=
    (hasDerivAt_const _ a).fun_div (((hasDerivAt_const _ a).fun_div (hasDerivAt_id' _) (by positivity)).exp.sub_const 1) hne
  rw [hder.deriv]
  ring

/-- The denominator (1 + y)² of the fraction exceeds its numerator 1 − y by 3y + y². -/
theorem denominator_sub_numerator (y : ℝ) (hy : 0 < y) :
    (1 + y) ^ 2 - (1 - y) = 3 * y + y ^ 2 := by
  ring

/-- The numerator 1 − y of the fraction exceeds the product of 1 − 3y and the denominator (1 + y)² by 5y² + 3y³. -/
theorem numerator_sub_linear_mul_denominator (y : ℝ) (hy : 0 < y) :
    1 - y - (1 - 3 * y) * (1 + y) ^ 2 = 5 * y ^ 2 + 3 * y ^ 3 := by
  ring

end HeatCapacityOfAVibrationalMode
